import Mathlib

/-!
# Deviation from Matthiessen's rule and current shares in two spin channels

Host and impurity scattering, as for Fe with Cr impurities, have symmetric, positive definite collision operators P₀ and Pᵢ that add. Φ₀ and Φᵢ are the unit-current distributions that minimise ⟨Φ,P₀Φ⟩ and ⟨Φ,PᵢΦ⟩, and d = Φᵢ − Φ₀. The trial distribution aΦ₀ + (1−a)Φᵢ bounds the resistivity's excess over the sum of the two separate resistivities by (1−a)²Bq + a²Gq, where Bq = ⟨d,P₀d⟩ and Gq = ⟨d,Pᵢd⟩.

In the model of two spin channels, ↑ and ↓, scattering transfers no current between them. The ↑ channel carries the share p₀ of the current under host scattering alone and pᵢ under impurity scattering alone. Then qs = pᵢ − p₀, taken negative, sb = p₀(1−p₀)/qs² and sg = pᵢ(1−pᵢ)/qs².
-/

open Real

namespace DeviationFromMatthiessenSRuleAnd

/-- As a function of the trial weight a, the upper bound on the resistivity excess has zero derivative at a = Bq/(Bq + Gq). -/
theorem resistivity_excess_bound_stationary_in_trial_weight (Bq Gq : ℝ) (hBq : 0 < Bq) (hGq : 0 < Gq) :
    deriv (fun a ↦ (1 - a) ^ 2 * Bq + a ^ 2 * Gq) (Bq / (Bq + Gq)) = 0 := by
  have hder : HasDerivAt (fun a ↦ (1 - a) ^ 2 * Bq + a ^ 2 * Gq) _ (Bq / (Bq + Gq)) :=
    ((((hasDerivAt_id' _).const_sub 1).fun_pow 2).mul_const Bq).fun_add (((hasDerivAt_id' _).fun_pow 2).mul_const Gq)
  rw [hder.deriv]
  field_simp
  ring

/-- At the trial weight a = Bq/(Bq + Gq), the upper bound on the resistivity excess equals Bq·Gq/(Bq + Gq). -/
theorem resistivity_excess_bound_at_stationary_weight (Bq Gq : ℝ) (hBq : 0 < Bq) (hGq : 0 < Gq) :
    (1 - Bq / (Bq + Gq)) ^ 2 * Bq + (Bq / (Bq + Gq)) ^ 2 * Gq = Bq * Gq / (Bq + Gq) := by
  field_simp
  ring

/-- With p₀ written as a function of sb and sg on the branch of negative qs, its derivative with respect to sg at fixed sb is −2·sb·qs³. -/
theorem deriv_host_current_share_wrt_sg (sb sg qs : ℝ) (hsb : 0 < sb) (hsg : 0 < sg)
    (hne : √(1 + 2 * sb + 2 * sg + (sb - sg) ^ 2) ≠ 0)
    (eqs : qs = (-1) / √(1 + 2 * sb + 2 * sg + (sb - sg) ^ 2)) :
    deriv (fun sg ↦ 1 / 2 + (-1) / √(1 + 2 * sb + 2 * sg + (sb - sg) ^ 2) * (sb - sg - 1) / 2) sg = (-2) * sb * qs ^ 3 := by
  subst eqs
  have hder : HasDerivAt (fun sg ↦ 1 / 2 + (-1) / √(1 + 2 * sb + 2 * sg + (sb - sg) ^ 2) * (sb - sg - 1) / 2) _ sg :=
    ((((hasDerivAt_const _ (-1)).fun_div (((((hasDerivAt_id' _).const_mul 2).const_add (1 + 2 * sb)).fun_add (((hasDerivAt_id' _).const_sub sb).fun_pow 2)).sqrt (by positivity)) hne).fun_mul (((hasDerivAt_id' _).const_sub sb).sub_const 1)).div_const 2).const_add (1 / 2)
  rw [hder.deriv]
  field_simp
  rw [Real.sq_sqrt (by positivity)]
  ring

/-- With pᵢ written as a function of sb and sg on the branch of negative qs, its derivative with respect to sg at fixed sb is −qs³·(1 + sb + sg). -/
theorem deriv_impurity_current_share_wrt_sg (sb sg qs : ℝ) (hsb : 0 < sb) (hsg : 0 < sg)
    (hne : √(1 + 2 * sb + 2 * sg + (sb - sg) ^ 2) ≠ 0)
    (eqs : qs = (-1) / √(1 + 2 * sb + 2 * sg + (sb - sg) ^ 2)) :
    deriv (fun sg ↦ 1 / 2 + (-1) / √(1 + 2 * sb + 2 * sg + (sb - sg) ^ 2) * (sb - sg + 1) / 2) sg = (-qs ^ 3) * (1 + sb + sg) := by
  subst eqs
  have hder : HasDerivAt (fun sg ↦ 1 / 2 + (-1) / √(1 + 2 * sb + 2 * sg + (sb - sg) ^ 2) * (sb - sg + 1) / 2) _ sg :=
    ((((hasDerivAt_const _ (-1)).fun_div (((((hasDerivAt_id' _).const_mul 2).const_add (1 + 2 * sb)).fun_add (((hasDerivAt_id' _).const_sub sb).fun_pow 2)).sqrt (by positivity)) hne).fun_mul (((hasDerivAt_id' _).const_sub sb).add_const 1)).div_const 2).const_add (1 / 2)
  rw [hder.deriv]
  field_simp
  rw [Real.sq_sqrt (by positivity)]
  ring

end DeviationFromMatthiessenSRuleAnd
